import Mathlib

/-!
# Strain-split transitions of a chiral superconductor: level entropy and Ginzburg–Landau free energies

Strain e splits the transition of a chiral superconductor with uniform order parameter (η_x, η_y), adding g·e·(|η_x|²−|η_y|²) to the mean-field free energy.

In a microscopic model, a spin-degenerate level at the Fermi energy with gap x contributes the free-energy term −2·tau·ln cosh(x/(2·tau)), relative to the normal state, where tau = k_B·T.

In Ginzburg–Landau theory, P is the squared modulus of the strain-favoured component and Q that of the other. The quartic terms are b1·(P+Q)² + (b2/2)·(η_x*²·η_y²+c.c.) + b3·P·Q. At relative phase ±π/2 the free energy is

f = a·(t−dl)·P + a·(t+dl)·Q + b1·(P²+Q²+2·r·P·Q).

Here t = T−T_c, T_c is the unstrained transition temperature, a·t is the unstrained quadratic coefficient, dl = |g·e|/a, and r = (2·b1+b3−b2)/(2·b1). Pone and fone denote P and f between the two transitions; Ptwo, Qtwo and ftwo denote P, Q and f below both.
-/

open Real

namespace StrainSplitTransitionsOfAChiral

/-- For positive tau and x, minus the derivative of the level's free-energy term with respect to tau, at fixed gap x, is 2·[ln cosh(x/(2·tau)) − (x/(2·tau))·tanh(x/(2·tau))]. This is the level's entropy relative to the normal state, in units of k_B. -/
theorem entropy_of_gapped_level (tau x : ℝ) (htau : 0 < tau) (hx : 0 < x) :
    -deriv (fun tau ↦ (-2) * tau * log (cosh (x / (2 * tau)))) tau = 2 * (log (cosh (x / (2 * tau))) - x / (2 * tau) * tanh (x / (2 * tau))) := by
  have hder : HasDerivAt (fun tau ↦ (-2) * tau * log (cosh (x / (2 * tau)))) _ tau :=
    ((hasDerivAt_id' _).const_mul (-2)).fun_mul (((hasDerivAt_const _ x).fun_div ((hasDerivAt_id' _).const_mul 2) (by positivity)).cosh.log (by positivity))
  rw [hder.deriv]
  simp only [Real.sinh_eq, Real.cosh_eq, Real.tanh_eq_sinh_div_cosh]
  field_simp
  ring

/-- For positive P, Q, b1 and b2, the quartic terms at relative phase ±π/2, b1·(P+Q)² − b2·P·Q + b3·P·Q, equal b1·(P² + Q² + 2·r·P·Q) with r = (2·b1 + b3 − b2)/(2·b1). -/
theorem chiral_quartic_terms_in_terms_of_r (P Q b1 b2 b3 : ℝ) (hP : 0 < P) (hQ : 0 < Q) (hb1 : 0 < b1) (hb2 : 0 < b2) :
    b1 * (P + Q) ^ 2 - b2 * P * Q + b3 * P * Q = b1 * (P ^ 2 + Q ^ 2 + 2 * ((2 * b1 + b3 - b2) / (2 * b1)) * P * Q) := by
  field_simp
  ring

/-- For positive a, b1, dl and r, the Ginzburg–Landau free energy evaluated at P = a·(dl − t)/(2·b1) and Q = 0 equals −a²·(dl − t)²/(4·b1). -/
theorem free_energy_of_one_component_state (a b1 dl t r Pone fone : ℝ) (ha : 0 < a) (hb1 : 0 < b1) (hdl : 0 < dl) (hr : 0 < r)
    (ePone : Pone = a * (dl - t) / (2 * b1))
    (efone : fone = a * (t - dl) * Pone + a * (t + dl) * 0 + b1 * (Pone ^ 2 + 0 ^ 2 + 2 * r * Pone * 0)) :
    fone = (-a ^ 2) * (dl - t) ^ 2 / (4 * b1) := by
  subst efone ePone
  field_simp
  ring

/-- For positive a, b1, dl and r with r ≠ 1, the Ginzburg–Landau free energy evaluated at the point where P + Q = −a·t/(b1·(1 + r)) and P − Q = a·dl/(b1·(1 − r)) equals −(a²/(2·b1))·[t²/(1 + r) + dl²/(1 − r)]. -/
theorem free_energy_of_two_component_state (a b1 dl t r Ptwo Qtwo ftwo : ℝ) (ha : 0 < a) (hb1 : 0 < b1) (hdl : 0 < dl) (hr : 0 < r)
    (hne : b1 * (1 - r) ≠ 0) (hne1 : 1 - r ≠ 0)
    (ePtwo : Ptwo = ((-a) * t / (b1 * (1 + r)) + a * dl / (b1 * (1 - r))) / 2)
    (eQtwo : Qtwo = ((-a) * t / (b1 * (1 + r)) - a * dl / (b1 * (1 - r))) / 2)
    (eftwo : ftwo = a * (t - dl) * Ptwo + a * (t + dl) * Qtwo + b1 * (Ptwo ^ 2 + Qtwo ^ 2 + 2 * r * Ptwo * Qtwo)) :
    ftwo = (-a ^ 2) / (2 * b1) * (t ^ 2 / (1 + r) + dl ^ 2 / (1 - r)) := by
  subst eftwo eQtwo ePtwo
  field_simp
  ring

end StrainSplitTransitionsOfAChiral
